import Mathlib

/-!
# Ion diffusion and the largest growth velocity in conformal plating of a deep via

A blind cylindrical via of constant depth Ls and current radius Rs (initially Ra) is plated with metal whose surface advances everywhere at the imposed velocity vs. Oms is the deposit's molar volume, so wall and bottom consume ions at the flux vs/Oms. Ions move only by quasi-steady diffusion with coefficient Ds; their mean concentration at the mouth is cs. With z the depth below the mouth, the cross-sectional mean concentration is
c̄(z) = cs − vs/(Oms·Ds)·((2·Ls·z − z²)/Rs + z).
Requiring c̄(Ls) ≥ 0 limits the velocity to vmaxs = Ks·Rs/(Ls·(Ls + Rs)), where Ks = Oms·Ds·cs. With rho the distance from the axis, the local concentration for a parabolic profile across the mouth is
c(rho, z) = c̄(z) + vs/(Oms·Ds)·(Rs/4 − rho²/(2·Rs)).
The theorems take these expressions as given; all parameters are positive.
-/

open Real

namespace IonDiffusionAndTheLargestGrowth

/-- At the mouth, z = 0, the mean concentration profile c̄ takes the value cs. -/
theorem mean_concentration_at_mouth (Ls Rs vs Oms Ds cs : ℝ) (hLs : 0 < Ls) (hRs : 0 < Rs) (hvs : 0 < vs) (hOms : 0 < Oms)
    (hDs : 0 < Ds) (hcs : 0 < cs) :
    cs - vs / (Oms * Ds) * ((2 * Ls * 0 - 0 ^ 2) / Rs + 0) = cs := by
  ring

/-- At the bottom, z = Ls, the mean downward diffusive flux −Ds·dc̄/dz equals the consumption flux vs/Oms. -/
theorem mean_flux_at_bottom_equals_consumption (Ls Rs vs Oms Ds cs : ℝ) (hLs : 0 < Ls) (hRs : 0 < Rs) (hvs : 0 < vs) (hOms : 0 < Oms)
    (hDs : 0 < Ds) (hcs : 0 < cs) :
    (-Ds) * deriv (fun z ↦ cs - vs / (Oms * Ds) * ((2 * Ls * z - z ^ 2) / Rs + z)) Ls = vs / Oms := by
  have hder : HasDerivAt (fun z ↦ cs - vs / (Oms * Ds) * ((2 * Ls * z - z ^ 2) / Rs + z)) _ Ls :=
    ((((((hasDerivAt_id' _).const_mul (2 * Ls)).fun_sub ((hasDerivAt_id' _).fun_pow 2)).div_const Rs).fun_add (hasDerivAt_id' _)).const_mul (vs / (Oms * Ds))).const_sub cs
  rw [hder.deriv]
  field_simp
  ring

/-- At a depth z > 0, the mean downward diffusive flux −Ds·dc̄/dz equals (vs/Oms)·(2·(Ls − z)/Rs + 1). -/
theorem mean_flux_at_depth (z Ls Rs vs Oms Ds cs : ℝ) (hz : 0 < z) (hLs : 0 < Ls) (hRs : 0 < Rs) (hvs : 0 < vs)
    (hOms : 0 < Oms) (hDs : 0 < Ds) (hcs : 0 < cs) :
    (-Ds) * deriv (fun z ↦ cs - vs / (Oms * Ds) * ((2 * Ls * z - z ^ 2) / Rs + z)) z = vs / Oms * (2 * (Ls - z) / Rs + 1) := by
  have hder : HasDerivAt (fun z ↦ cs - vs / (Oms * Ds) * ((2 * Ls * z - z ^ 2) / Rs + z)) _ z :=
    ((((((hasDerivAt_id' _).const_mul (2 * Ls)).fun_sub ((hasDerivAt_id' _).fun_pow 2)).div_const Rs).fun_add (hasDerivAt_id' _)).const_mul (vs / (Oms * Ds))).const_sub cs
  rw [hder.deriv]
  field_simp
  ring

/-- The mean concentration at the bottom is cs − vs/(Oms·Ds)·(Ls²/Rs + Ls). -/
theorem mean_concentration_at_bottom (Ls Rs vs Oms Ds cs : ℝ) (hLs : 0 < Ls) (hRs : 0 < Rs) (hvs : 0 < vs) (hOms : 0 < Oms)
    (hDs : 0 < Ds) (hcs : 0 < cs) :
    cs - vs / (Oms * Ds) * ((2 * Ls * Ls - Ls ^ 2) / Rs + Ls) = cs - vs / (Oms * Ds) * (Ls ^ 2 / Rs + Ls) := by
  ring

/-- The fractional depletion of the bottom, 1 − c̄(Ls)/cs, equals the ratio of the growth velocity vs to the largest admissible velocity Oms·Ds·cs·Rs/(Ls·(Ls + Rs)). -/
theorem bottom_depletion_equals_fraction_of_max_velocity (Ls Rs vs Oms Ds cs : ℝ) (hLs : 0 < Ls) (hRs : 0 < Rs) (hvs : 0 < vs) (hOms : 0 < Oms)
    (hDs : 0 < Ds) (hcs : 0 < cs) :
    1 - (cs - vs / (Oms * Ds) * ((2 * Ls * Ls - Ls ^ 2) / Rs + Ls)) / cs = vs / (Oms * Ds * cs * Rs / (Ls * (Ls + Rs))) := by
  field_simp
  ring

/-- The expression (Ls²·ln(Ra/Rs) + Ls·(Ra − Rs))/Ks for the time of narrowing from Ra to Rs has the derivative −1/vmaxs with respect to Rs. -/
theorem narrowing_time_deriv_eq_neg_inv_max_velocity (Ls Rs Ra Ks vmaxs : ℝ) (hLs : 0 < Ls) (hRs : 0 < Rs) (hRa : 0 < Ra) (hKs : 0 < Ks)
    (evmaxs : vmaxs = Ks * Rs / (Ls * (Ls + Rs))) :
    deriv (fun Rs ↦ (Ls ^ 2 * log (Ra / Rs) + Ls * (Ra - Rs)) / Ks) Rs = (-1) / vmaxs := by
  subst evmaxs
  have hder : HasDerivAt (fun Rs ↦ (Ls ^ 2 * log (Ra / Rs) + Ls * (Ra - Rs)) / Ks) _ Rs :=
    (((((hasDerivAt_const _ Ra).fun_div (hasDerivAt_id' _) (by positivity)).log (by positivity)).const_mul (Ls ^ 2)).fun_add (((hasDerivAt_id' _).const_sub Ra).const_mul Ls)).div_const Ks
  rw [hder.deriv]
  field_simp
  ring

/-- At the largest admissible velocity, the molar flow of ions through the mouth, −π·Rs²·Ds·dc̄/dz at z = 0, equals (π·Rs²·Ds·cs/Ls)·(2·Ls + Rs)/(Ls + Rs). -/
theorem molar_flow_through_mouth_at_max_velocity (Ls Rs Oms Ds cs : ℝ) (hLs : 0 < Ls) (hRs : 0 < Rs) (hOms : 0 < Oms) (hDs : 0 < Ds)
    (hcs : 0 < cs) :
    (-π) * Rs ^ 2 * Ds * deriv (fun z ↦ cs - Oms * Ds * cs * Rs / (Ls * (Ls + Rs)) / (Oms * Ds) * ((2 * Ls * z - z ^ 2) / Rs + z)) 0 = π * Rs ^ 2 * Ds * cs / Ls * (2 * Ls + Rs) / (Ls + Rs) := by
  have hder : HasDerivAt (fun z ↦ cs - Oms * Ds * cs * Rs / (Ls * (Ls + Rs)) / (Oms * Ds) * ((2 * Ls * z - z ^ 2) / Rs + z)) _ 0 :=
    ((((((hasDerivAt_id' _).const_mul (2 * Ls)).fun_sub ((hasDerivAt_id' _).fun_pow 2)).div_const Rs).fun_add (hasDerivAt_id' _)).const_mul (Oms * Ds * cs * Rs / (Ls * (Ls + Rs)) / (Oms * Ds))).const_sub cs
  rw [hder.deriv]
  field_simp
  ring

/-- The derivative of the largest admissible velocity with respect to the radius Rs is Ks/(Ls + Rs)². -/
theorem max_velocity_deriv_wrt_radius (Ls Rs Ks : ℝ) (hLs : 0 < Ls) (hRs : 0 < Rs) (hKs : 0 < Ks) :
    deriv (fun Rs ↦ Ks * Rs / (Ls * (Ls + Rs))) Rs = Ks / (Ls + Rs) ^ 2 := by
  have hder : HasDerivAt (fun Rs ↦ Ks * Rs / (Ls * (Ls + Rs))) _ Rs :=
    ((hasDerivAt_id' _).const_mul Ks).fun_div (((hasDerivAt_id' _).const_add Ls).const_mul Ls) (by positivity)
  rw [hder.deriv]
  field_simp
  ring

/-- At a distance rho > 0 from the axis, the local downward diffusive flux −Ds·∂c/∂z at the bottom equals the consumption flux vs/Oms. -/
theorem local_flux_at_bottom_equals_consumption (rho Ls Rs vs Oms Ds cs : ℝ) (hrho : 0 < rho) (hLs : 0 < Ls) (hRs : 0 < Rs)
    (hvs : 0 < vs) (hOms : 0 < Oms) (hDs : 0 < Ds) (hcs : 0 < cs) :
    (-Ds) * deriv (fun z ↦ cs - vs / (Oms * Ds) * ((2 * Ls * z - z ^ 2) / Rs + z) + vs / (Oms * Ds) * (Rs / 4 - rho ^ 2 / (2 * Rs))) Ls = vs / Oms := by
  have hder : HasDerivAt (fun z ↦ cs - vs / (Oms * Ds) * ((2 * Ls * z - z ^ 2) / Rs + z) + vs / (Oms * Ds) * (Rs / 4 - rho ^ 2 / (2 * Rs))) _ Ls :=
    (((((((hasDerivAt_id' _).const_mul (2 * Ls)).fun_sub ((hasDerivAt_id' _).fun_pow 2)).div_const Rs).fun_add (hasDerivAt_id' _)).const_mul (vs / (Oms * Ds))).const_sub cs).add_const (vs / (Oms * Ds) * (Rs / 4 - rho ^ 2 / (2 * Rs)))
  rw [hder.deriv]
  field_simp
  ring

/-- In the corner where wall and bottom meet, rho = Rs and z = Ls, the local concentration is cs − vs/(Oms·Ds)·(Ls²/Rs + Ls + Rs/4). -/
theorem local_concentration_at_bottom_corner (Ls Rs vs Oms Ds cs : ℝ) (hLs : 0 < Ls) (hRs : 0 < Rs) (hvs : 0 < vs) (hOms : 0 < Oms)
    (hDs : 0 < Ds) (hcs : 0 < cs) :
    cs - vs / (Oms * Ds) * ((2 * Ls * Ls - Ls ^ 2) / Rs + Ls) + vs / (Oms * Ds) * (Rs / 4 - Rs ^ 2 / (2 * Rs)) = cs - vs / (Oms * Ds) * (Ls ^ 2 / Rs + Ls + Rs / 4) := by
  field_simp
  ring

end IonDiffusionAndTheLargestGrowth
